import Mathlib

/-!
# Algebra and calculus steps for the level shifts of a Morse bond under a small potential correction

A small correction δV to a diatomic potential shifts each level, to first order, by its average ⟨δV⟩. Here r0 is the equilibrium distance, x the displacement from it, Bs the equilibrium rotational constant (an energy) and μ the reduced mass.

The Morse potential is V = Dm·y², with depth Dm, range parameter b and y = 1 − exp(−b·x), written ys. The correction is δV = g0 + g1·y + g2·y² + g3·y³.

For nonrotating bound levels v, with x on the whole line, set Lm = √(2μ·Dm)/(ħb) and sv = (v + ½)/Lm. Taken as given are the energy En = Dm(2sv − sv²), the averages ⟨y⟩ = ⟨y²⟩ = sv, and the relation ⟨gV′ + 2g′(V − En)⟩ = ħ²⟨g‴⟩/(4μ) for g = 1 − y. Primes denote x-derivatives; y3s is the closed form for ⟨y³⟩.
-/

open Real

namespace AlgebraAndCalculusStepsForThe

/-- The rotational coefficient Bs·r0²/(r0 + x)² has slope −2Bs/r0 with respect to x at the equilibrium distance, x = 0. -/
theorem rotational_term_slope_at_equilibrium (r0 Bs : ℝ) (hr0 : 0 < r0) (hBs : 0 < Bs) (hne : (r0 + 0) ^ 2 ≠ 0) :
    deriv (fun x ↦ Bs * r0 ^ 2 / (r0 + x) ^ 2) 0 = (-2) * Bs / r0 := by
  have hder : HasDerivAt (fun x ↦ Bs * r0 ^ 2 / (r0 + x) ^ 2) _ 0 :=
    (hasDerivAt_const _ (Bs * r0 ^ 2)).fun_div (((hasDerivAt_id' _).const_add r0).fun_pow 2) (by positivity)
  rw [hder.deriv]
  field_simp
  ring

/-- The correction δV = g0 + g1·y + g2·y² + g3·y³ has slope b·g1 with respect to x at x = 0. -/
theorem cubic_correction_slope_at_equilibrium (b g0 g1 g2 g3 : ℝ) (hb : 0 < b) :
    deriv (fun x ↦ g0 + g1 * (1 - exp ((-b) * x)) + g2 * (1 - exp ((-b) * x)) ^ 2 + g3 * (1 - exp ((-b) * x)) ^ 3) 0 = b * g1 := by
  have hder : HasDerivAt (fun x ↦ g0 + g1 * (1 - exp ((-b) * x)) + g2 * (1 - exp ((-b) * x)) ^ 2 + g3 * (1 - exp ((-b) * x)) ^ 3) _ 0 :=
    ((((((hasDerivAt_id' _).const_mul (-b)).exp.const_sub 1).const_mul g1).const_add g0).fun_add (((((hasDerivAt_id' _).const_mul (-b)).exp.const_sub 1).fun_pow 2).const_mul g2)).fun_add (((((hasDerivAt_id' _).const_mul (-b)).exp.const_sub 1).fun_pow 3).const_mul g3)
  rw [hder.deriv]
  simp
  ring

/-- The derivative of the Morse potential with respect to x is 2·Dm·b·y(1 − y). -/
theorem morse_potential_slope (x Dm b ys : ℝ) (hDm : 0 < Dm) (hb : 0 < b) (eys : ys = 1 - exp ((-b) * x)) :
    deriv (fun x ↦ Dm * (1 - exp ((-b) * x)) ^ 2) x = 2 * Dm * b * ys * (1 - ys) := by
  subst eys
  have hder : HasDerivAt (fun x ↦ Dm * (1 - exp ((-b) * x)) ^ 2) _ x :=
    ((((hasDerivAt_id' _).const_mul (-b)).exp.const_sub 1).fun_pow 2).const_mul Dm
  rw [hder.deriv]
  ring

/-- For the Morse potential and g = 1 − y, the expression gV′ + 2g′(V − En), divided by 2·Dm·b, equals y − 3y² + 2y³ + (En/Dm)(1 − y) at every x. -/
theorem moment_relation_integrand_as_cubic_in_y (x Dm b En ys : ℝ) (hDm : 0 < Dm) (hb : 0 < b) (hEn : 0 < En)
    (eys : ys = 1 - exp ((-b) * x)) :
    ((1 - ys) * deriv (fun x ↦ Dm * (1 - exp ((-b) * x)) ^ 2) x + 2 * deriv (fun x ↦ 1 - (1 - exp ((-b) * x))) x * (Dm * ys ^ 2 - En)) / (2 * Dm * b) = ys - 3 * ys ^ 2 + 2 * ys ^ 3 + En / Dm * (1 - ys) := by
  subst eys
  have hder1 : HasDerivAt (fun x ↦ Dm * (1 - exp ((-b) * x)) ^ 2) _ x :=
    ((((hasDerivAt_id' _).const_mul (-b)).exp.const_sub 1).fun_pow 2).const_mul Dm
  have hder2 : HasDerivAt (fun x ↦ 1 - (1 - exp ((-b) * x))) _ x :=
    (((hasDerivAt_id' _).const_mul (-b)).exp.const_sub 1).const_sub 1
  rw [hder1.deriv, hder2.deriv]
  field_simp
  ring

/-- The value y3s = 3sv²/2 − sv³/2 − (1 − sv)/(8Lm²) satisfies sv − 3sv + 2·y3s + (2sv − sv²)(1 − sv) = −(1 − sv)/(4Lm²). This is the relation for g = 1 − y with sv inserted for ⟨y⟩ and ⟨y²⟩, and y3s for ⟨y³⟩. -/
theorem third_moment_closed_form_satisfies_moment_relation (sv Lm y3s : ℝ) (hsv : 0 < sv) (hLm : 0 < Lm)
    (ey3s : y3s = 3 * sv ^ 2 / 2 - sv ^ 3 / 2 - (1 - sv) / (8 * Lm ^ 2)) :
    sv - 3 * sv + 2 * y3s + (2 * sv - sv ^ 2) * (1 - sv) = (-(1 - sv)) / (4 * Lm ^ 2) := by
  subst ey3s
  ring

/-- The closed form for ⟨y³⟩ at sv = 3/(2Lm), for v = 1, exceeds its value at sv = 1/(2Lm), for v = 0, by the signed amount (3/Lm²)(1 − 1/(2Lm)). -/
theorem third_moment_closed_form_difference_for_fundamental (Lm : ℝ) (hLm : 0 < Lm) :
    3 * (3 / (2 * Lm)) ^ 2 / 2 - (3 / (2 * Lm)) ^ 3 / 2 - (1 - 3 / (2 * Lm)) / (8 * Lm ^ 2) - (3 * (1 / (2 * Lm)) ^ 2 / 2 - (1 / (2 * Lm)) ^ 3 / 2 - (1 - 1 / (2 * Lm)) / (8 * Lm ^ 2)) = 3 / Lm ^ 2 * (1 - 1 / (2 * Lm)) := by
  ring

end AlgebraAndCalculusStepsForThe
